import Mathlib

/-!
# Steps toward the Landau critical velocity and impurity emission in a Bose fluid

A uniform, nonrelativistic fluid of bosons of mass mm1 at zero temperature flows at speed v past a static obstacle, or rests while an impurity of mass Mi crosses it at speed wv. Creating an excitation must conserve energy. The excitation's momentum has magnitude p in the fluid's rest frame, and ct is the cosine of its angle to the flow or impurity velocity. In the boost theorem, p and q are instead two atoms' momenta along the flow.

In the obstacle's frame an excitation costs its rest-frame energy plus p·v·ct; in the ideal gas that rest-frame energy is p²/(2·mm1). A roton minimum is modelled by the energy epsR = Dl + (p − p0)²/(2·mrot), with gap Dl, position p0 and effective mass mrot. The impurity's emission rate is taken from Fermi's golden rule, and hb is the reduced Planck constant ħ.
-/

open Real

namespace StepsTowardTheLandauCriticalVelocity

/-- For two atoms moving along the flow, adding mm1·v to each momentum raises their kinetic energy by the total momentum p + q times v, plus half the total mass 2·mm1 times v². -/
theorem two_atom_kinetic_energy_change_under_boost (p q v mm1 : ℝ) (hp : 0 < p) (hq : 0 < q) (hv : 0 < v) (hmm1 : 0 < mm1) :
    ((p + mm1 * v) ^ 2 + (q + mm1 * v) ^ 2) / (2 * mm1) - (p ^ 2 + q ^ 2) / (2 * mm1) = (p + q) * v + 2 * mm1 * v ^ 2 / 2 := by
  field_simp
  ring

/-- The value p = −2·mm1·v·ct satisfies p²/(2·mm1) = −p·v·ct, the condition that an ideal-gas excitation costs no energy in the obstacle's frame. -/
theorem ideal_gas_momentum_satisfies_energy_conservation (v mm1 ct : ℝ) (hv : 0 < v) (hmm1 : 0 < mm1) :
    ((-2) * mm1 * v * ct) ^ 2 / (2 * mm1) = (-((-2) * mm1 * v * ct)) * v * ct := by
  field_simp

/-- For the parabolic roton spectrum, the ratio of energy to momentum epsR/p equals (p0² + 2·mrot·Dl)/(2·mrot·p) + p/(2·mrot) − p0/mrot. -/
theorem roton_energy_to_momentum_ratio_expansion (p Dl p0 mrot epsR : ℝ) (hp : 0 < p) (hDl : 0 < Dl) (hp0 : 0 < p0) (hmrot : 0 < mrot)
    (eepsR : epsR = Dl + (p - p0) ^ 2 / (2 * mrot)) :
    epsR / p = (p0 ^ 2 + 2 * mrot * Dl) / (2 * mrot * p) + p / (2 * mrot) - p0 / mrot := by
  subst eepsR
  field_simp
  ring

/-- When the impurity gives up a momentum of magnitude p at direction cosine ct to its velocity, its initial minus its final kinetic energy equals p·wv·ct minus the recoil term p²/(2·Mi). -/
theorem impurity_kinetic_energy_loss_on_emission (p Mi wv ct : ℝ) (hp : 0 < p) (hMi : 0 < Mi) (hwv : 0 < wv) :
    Mi * wv ^ 2 / 2 - ((Mi * wv - p * ct) ^ 2 + p ^ 2 * (1 - ct ^ 2)) / (2 * Mi) = p * wv * ct - p ^ 2 / (2 * Mi) := by
  field_simp
  ring

/-- The golden-rule factor 2π/hb, multiplied by the radial weight p² and the given angular factor 2π/(p·wv) and divided by the phase-space cell (2π·hb)³, equals p/(2π·hb⁴·wv). -/
theorem golden_rule_radial_factor_simplification (p hb wv : ℝ) (hp : 0 < p) (hhb : 0 < hb) (hwv : 0 < wv) :
    2 * π / hb * p ^ 2 * (2 * π / (p * wv)) / (2 * π * hb) ^ 3 = p / (2 * π * hb ^ 4 * wv) := by
  field_simp

end StepsTowardTheLandauCriticalVelocity
